import Mathlib

/-!
# Film deposition in a spherical-cap pit: zone fractions and molecule balance

A metal precursor deposits a film in a pit whose wall is part of a sphere. The mouth is a flat circle of radius a, and H is the depth of the pit. Molecules enter in a steady, isotropic flux and fly without gas-phase collisions. At each impact on the wall a molecule sticks with probability s; otherwise it leaves the point of impact with a cosine distribution, independent of its arrival direction. Stuck molecules stay in place.

Rg is the radius of the sphere. A cut at height h1 above the lowest point divides the wall into a lower and an upper zone. F1 and F2 are the areas of the lower and the upper zone, each as a fraction of the area of the full sphere.
-/

open Real

namespace FilmDepositionInASphericalCap

/-- The sphere fractions F1 and F2 of the two wall zones add up to H²/(a² + H²), whatever the cut height h1. -/
theorem zone_fractions_sum_to_wall_fraction (a H h1 Rg F1 F2 : ℝ) (ha : 0 < a) (hH : 0 < H) (hh1 : 0 < h1)
    (eRg : Rg = (a ^ 2 + H ^ 2) / (2 * H)) (eF1 : F1 = h1 / (2 * Rg))
    (eF2 : F2 = (H - h1) / (2 * Rg)) :
    F1 + F2 = H ^ 2 / (a ^ 2 + H ^ 2) := by
  subst eF2 eF1 eRg
  field_simp
  ring

/-- The fraction of entering molecules that ends up in the film, s(1 + H²/a²)/(1 + sH²/a²), and the fraction that escapes through the mouth, (1 − s)/(1 + sH²/a²), add up to 1. -/
theorem film_and_escape_fractions_sum_to_one (a H s : ℝ) (ha : 0 < a) (hH : 0 < H) (hs : 0 < s) :
    s * (1 + H ^ 2 / a ^ 2) / (1 + s * H ^ 2 / a ^ 2) + (1 - s) / (1 + s * H ^ 2 / a ^ 2) = 1 := by
  field_simp
  ring

end FilmDepositionInASphericalCap
